import Mathlib

/-!
# Solvent dependence of a dye's Stokes shift: steps in the Onsager cavity model

A dye is a non-polarisable point dipole μ centred in an empty sphere of radius b, within a continuum solvent of static relative permittivity ep and squared refractive index eo. The slow solvent polarisation is frozen during transitions. With p = μ/(4πε₀), distance r, polar angle th and f(x) = (x−1)/(2x+1), the reaction field is 2f(ep)p/b³.

The ground-state and excited-state moments have planar components (px, py) and (qx, qy) or, when pointing the same way, magnitudes pg and pe. The solvent coordinate m = (mx, my) is the dipole with which the slow polarisation would be in equilibrium.

In wavenumbers, the Stokes shift has slope A = 2(pe−pg)²/(4πε₀hcb³) against f(ep)−f(eo). The absorption–fluorescence midpoint has slope −B against f(ep), where B = (pe²−pg²)/(4πε₀hcb³). Time after excitation is t, and tR is the relaxation time of m in a Debye solvent.
-/

open Real

namespace SolventDependenceOfADyeS

/-- At the cavity wall r = b, the inner potential (bare dipole plus uniform reaction field) equals the outer potential, that of a dipole scaled by 3/(2·ep + 1). -/
theorem potential_continuous_at_cavity_wall (th b p ep : ℝ) (hth : 0 < th) (hb : 0 < b) (hp : 0 < p) (hep : 0 < ep) :
    p * cos th / b ^ 2 - 2 * (ep - 1) / (2 * ep + 1) * p * b * cos th / b ^ 3 = 3 * p / (2 * ep + 1) * cos th / b ^ 2 := by
  field_simp
  ring

/-- At the cavity wall, the radial derivative of the inner potential equals ep times that of the outer potential, so the normal component of the displacement is continuous. -/
theorem normal_displacement_continuous_at_cavity_wall (th b p ep : ℝ) (hth : 0 < th) (hb : 0 < b) (hp : 0 < p) (hep : 0 < ep) :
    deriv (fun r ↦ p * cos th / r ^ 2 - 2 * (ep - 1) / (2 * ep + 1) * p * r * cos th / b ^ 3) b = ep * deriv (fun r ↦ 3 * p / (2 * ep + 1) * cos th / r ^ 2) b := by
  have hder1 : HasDerivAt (fun r ↦ p * cos th / r ^ 2 - 2 * (ep - 1) / (2 * ep + 1) * p * r * cos th / b ^ 3) _ b :=
    ((hasDerivAt_const _ (p * cos th)).fun_div ((hasDerivAt_id' _).fun_pow 2) (by positivity)).fun_sub ((((hasDerivAt_id' _).const_mul (2 * (ep - 1) / (2 * ep + 1) * p)).mul_const (cos th)).div_const (b ^ 3))
  have hder2 : HasDerivAt (fun r ↦ 3 * p / (2 * ep + 1) * cos th / r ^ 2) _ b :=
    (hasDerivAt_const _ (3 * p / (2 * ep + 1) * cos th)).fun_div ((hasDerivAt_id' _).fun_pow 2) (by positivity)
  rw [hder1.deriv, hder2.deriv]
  field_simp
  ring

/-- The reaction field factor f(ep) equals 1/2 minus 3/[2(2·ep + 1)]. -/
theorem reaction_field_factor_eq_half_sub (ep : ℝ) (hep : 0 < ep) :
    (ep - 1) / (2 * ep + 1) = 1 / 2 - 3 / (2 * (2 * ep + 1)) := by
  field_simp
  ring

/-- The difference f(ep) − f(eo) between the static and the fast reaction field factors equals 3(ep − eo)/[(2·ep + 1)(2·eo + 1)]. -/
theorem orientation_polarisability_common_denominator (ep eo : ℝ) (hep : 0 < ep) (heo : 0 < eo) :
    (ep - 1) / (2 * ep + 1) - (eo - 1) / (2 * eo + 1) = 3 * (ep - eo) / ((2 * ep + 1) * (2 * eo + 1)) := by
  field_simp
  ring

/-- For a ground-state moment μ_g, an excited-state moment μ_e and a solvent coordinate m in a plane, (μ_e − m)² − (μ_g − m)² = (Δμ)² − 2Δμ·(m − μ_g), where Δμ = μ_e − μ_g. -/
theorem difference_of_squared_dipole_mismatches (mx my px py qx qy : ℝ) :
    (qx - mx) ^ 2 + (qy - my) ^ 2 - (px - mx) ^ 2 - (py - my) ^ 2 = (qx - px) ^ 2 + (qy - py) ^ 2 - 2 * ((qx - px) * (mx - px) + (qy - py) * (my - py)) := by
  ring

/-- For non-zero moments pointing the same way and 2B ≠ A, the ratio (2B + A)/(2B − A) equals pe/pg. The common factor 1/(4πε₀hcb³) of A and B is cancelled in the statement. -/
theorem dipole_ratio_from_solvatochromic_slopes (pg pe : ℝ) (hpg : 0 < pg) (hpe : 0 < pe)
    (hne : 2 * (pe ^ 2 - pg ^ 2) - 2 * (pe - pg) ^ 2 ≠ 0) :
    (2 * (pe ^ 2 - pg ^ 2) + 2 * (pe - pg) ^ 2) / (2 * (pe ^ 2 - pg ^ 2) - 2 * (pe - pg) ^ 2) = pe / pg := by
  grind

/-- For the solvent coordinate m(t) = pe − (pe − pg)·exp(−t/tR) along the common direction of the moments, tR·dm/dt equals (pe − pg)·exp(−t/tR), which is the remaining difference pe − m(t). -/
theorem solvent_coordinate_exponential_relaxation (t tR pg pe : ℝ) (ht : 0 < t) (htR : 0 < tR) (hpg : 0 < pg) (hpe : 0 < pe) :
    tR * deriv (fun t ↦ pe - (pe - pg) * exp ((-t) / tR)) t = (pe - pg) * exp ((-t) / tR) := by
  have hder : HasDerivAt (fun t ↦ pe - (pe - pg) * exp ((-t) / tR)) _ t :=
    (((hasDerivAt_id' _).fun_neg.div_const tR).exp.const_mul (pe - pg)).const_sub pe
  rw [hder.deriv]
  field_simp

end SolventDependenceOfADyeS
